import Mathlib

/-!
# Purging a pod with sorbing walls

A pod of gas volume V and wall area A is purged from time zero with contaminant-free gas at constant volume flow Q. The gas is well mixed and leaves at the same flow. Gas and wall stay in local equilibrium, and the contaminant leaves only with the outgoing gas. Concentrations count contaminant molecules per gas volume: C0 is the initial value and prof the value at time t.

In the linear partition, the number of molecules held per wall area is Kw times the gas concentration, so Kw is a length. The Langmuir isotherm, for a wall with equal, independent sites holding at most one molecule each, replaces this by Kw·x/(1 + b·x). Here x is the gas concentration, Kw the partition length at low coverage, and b is Kw divided by the number of sites per wall area.
-/

open Real

namespace PurgingAPodWithSorbingWalls

/-- The concentration profile C0·exp(−Q·t/(V + Kw·A)) satisfies the contaminant balance for linear partition: V + Kw·A times its time derivative equals −Q times the concentration. -/
theorem exponential_decay_satisfies_purge_balance (V A Kw Q t C0 prof : ℝ) (hV : 0 < V) (hA : 0 < A) (hKw : 0 < Kw) (hQ : 0 < Q)
    (ht : 0 < t) (hC0 : 0 < C0) (eprof : prof = C0 * exp ((-Q) * t / (V + Kw * A))) :
    (V + Kw * A) * deriv (fun t ↦ C0 * exp ((-Q) * t / (V + Kw * A))) t = (-Q) * prof := by
  subst eprof
  have hder : HasDerivAt (fun t ↦ C0 * exp ((-Q) * t / (V + Kw * A))) _ t :=
    (((hasDerivAt_id' _).const_mul (-Q)).div_const (V + Kw * A)).exp.const_mul C0
  rw [hder.deriv]
  field_simp

/-- For the Langmuir isotherm, the derivative of the number of molecules held per wall area with respect to the gas concentration x is Kw/(1 + b·x)². -/
theorem langmuir_isotherm_slope (x Kw b : ℝ) (hx : 0 < x) (hKw : 0 < Kw) (hb : 0 < b) :
    deriv (fun x ↦ Kw * x / (1 + b * x)) x = Kw / (1 + b * x) ^ 2 := by
  have hder : HasDerivAt (fun x ↦ Kw * x / (1 + b * x)) _ x :=
    ((hasDerivAt_id' _).const_mul Kw).fun_div (((hasDerivAt_id' _).const_mul b).const_add 1) (by positivity)
  rw [hder.deriv]
  ring

end PurgingAPodWithSorbingWalls
